import Mathlib

/-!
# Gap and nonadiabatic coupling of two states with a curved diabatic coupling

Two electronic states, coupled to no others, are described along a coordinate x in a real orthonormal diabatic basis with vanishing derivative couplings. The traceless Hamiltonian has diagonal elements ±X/2 and off-diagonal element Y/2, with X = Fx, Y = D₀ + Bx²/2 and F, D₀ > 0. The adiabatic gap is D = √(X² + Y²), equal to D₀ at x = 0. Up to sign, the nonadiabatic coupling d is half the x-derivative of the angle arctan(X/Y).

In the theorems, u = Fx/D₀ is the scaled coordinate and ep = D₀B/F² the curvature parameter, so X/D₀ = u and Y/D₀ = 1 + ep·u²/2. Sm is the scaled squared gap D²/D₀². The symbol ftrue stands for (1 − ep·u²/2)/(2·Sm), which is |d| in units of F/D₀ for |ep| < 1 and |u| ≤ 1.
-/

open Real

namespace GapAndNonadiabaticCouplingOfTwo

/-- The squared gap in units of D₀², u² + (1 + ep·u²/2)², equals the quartic Sm = 1 + (1 + ep)u² + ep²u⁴/4. -/
theorem scaled_squared_gap_eq_quartic (u ep Sm : ℝ) (eSm : Sm = 1 + (1 + ep) * u ^ 2 + ep ^ 2 * u ^ 4 / 4) :
    u ^ 2 + (1 + ep * u ^ 2 / 2) ^ 2 = Sm := by
  subst eSm
  ring

/-- Where Sm and 1 + ep·u²/2 are nonzero, half the derivative with respect to u of the angle arctan(X/Y) = arctan(u/(1 + ep·u²/2)) equals the scaled coupling ftrue = (1 − ep·u²/2)/(2·Sm). -/
theorem half_deriv_angle_eq_scaled_coupling (u ep Sm ftrue : ℝ) (hne : 2 * Sm ≠ 0) (hne1 : 1 + ep * u ^ 2 / 2 ≠ 0)
    (eSm : Sm = 1 + (1 + ep) * u ^ 2 + ep ^ 2 * u ^ 4 / 4)
    (eftrue : ftrue = (1 - ep * u ^ 2 / 2) / (2 * Sm)) :
    deriv (fun u ↦ arctan (u / (1 + ep * u ^ 2 / 2))) u / 2 = ftrue := by
  subst eftrue eSm
  have hder : HasDerivAt (fun u ↦ arctan (u / (1 + ep * u ^ 2 / 2))) _ u :=
    ((hasDerivAt_id' _).fun_div (((((hasDerivAt_id' _).fun_pow 2).const_mul ep).div_const 2).const_add 1) hne1).arctan
  rw [hder.deriv]
  grind

end GapAndNonadiabaticCouplingOfTwo
